import Mathlib

/-!
# Self-limiting oxide on a polydimethylsiloxane mask in an oxygen plasma

An oxygen plasma converts the top of a flat polydimethylsiloxane block into an oxide barrier. The model is one-dimensional, with constant area. Under an oxide of thickness x, polymer is consumed at the rate v·exp(−x/Ld), where v is the loss rate of bare polymer (depth per time) and Ld is the attenuation length in the oxide. Each unit depth of consumed polymer yields an oxide thickness pf, and the plasma removes oxide at speed sg. The constants v, Ld, pf and sg are positive. With time t, the balance is dx/dt = pf·v·exp(−x/Ld) − sg, starting from a bare surface, x(0) = 0.

The theorems check the closed form x = Ld·ln U, where U = pf·v/sg + (1 − pf·v/sg)·exp(−sg·t/Ld) stands for exp(x/Ld). In the statements, log is the natural logarithm.
-/

open Real

namespace SelfLimitingOxideOnAPolydimethylsiloxane

/-- At a time t > 0 with U ≠ 0, the time derivative of the oxide thickness Ld·ln U equals pf·v/U − sg, the rate of oxide formation minus the rate of removal. -/
theorem oxide_thickness_satisfies_growth_balance (t v Ld pf sg U : ℝ) (ht : 0 < t) (hv : 0 < v) (hLd : 0 < Ld) (hpf : 0 < pf)
    (hsg : 0 < sg) (hne : U ≠ 0)
    (eU : U = pf * v / sg + (1 - pf * v / sg) * exp ((-sg) * t / Ld)) :
    deriv (fun t ↦ Ld * log (pf * v / sg + (1 - pf * v / sg) * exp ((-sg) * t / Ld))) t = pf * v / U - sg := by
  subst eU
  have hder : HasDerivAt (fun t ↦ Ld * log (pf * v / sg + (1 - pf * v / sg) * exp ((-sg) * t / Ld))) _ t :=
    ((((((hasDerivAt_id' _).const_mul (-sg)).div_const Ld).exp.const_mul (1 - pf * v / sg)).const_add (pf * v / sg)).log (by positivity)).const_mul Ld
  rw [hder.deriv]
  grind

/-- At t = 0 the closed form for exp(x/Ld) equals 1, which corresponds to zero oxide thickness. -/
theorem closed_form_starts_from_bare_surface (v Ld pf sg : ℝ) (hv : 0 < v) (hLd : 0 < Ld) (hpf : 0 < pf) (hsg : 0 < sg) :
    pf * v / sg + (1 - pf * v / sg) * exp ((-sg) * 0 / Ld) = 1 := by
  norm_num

end SelfLimitingOxideOnAPolydimethylsiloxane
